import Mathlib

/-!
# Interface depth in a sputter crater through an oxide film on silicon

An SiO₂ film on Si is sputtered by O₂⁺ ions and erodes at rr times the substrate rate. The crater floor is flat, the interface is sharp, each layer has a constant rate, and the surface recedes by the thickness removed. The sputtering time is a in the film and b in the substrate; P = a + b is the total time and L the final crater depth.

The interface then lies at depth L·rr·a/(rr·a + b) below the original surface. An even scale, with depth proportional to time, would put it at L·a/(a + b).

The film fraction x is the interface depth divided by the crater depth. Multiplying the rate ratio by exp q at fixed times and crater depth turns x into exp(q)·x/(1 + (exp(q) − 1)·x), so q is the change in the logarithm of the rate ratio.
-/

open Real

namespace InterfaceDepthInASputterCrater

/-- For a positive film fraction x, the new fraction after multiplying the rate ratio by exp q has derivative x(1 − x) with respect to q at q = 0. -/
theorem film_fraction_deriv_log_rate_ratio_eq_logistic (x : ℝ) (hx : 0 < x) (hne : 1 + (exp 0 - 1) * x ≠ 0) :
    deriv (fun q ↦ exp q * x / (1 + (exp q - 1) * x)) 0 = x * (1 - x) := by
  have hder : HasDerivAt (fun q ↦ exp q * x / (1 + (exp q - 1) * x)) _ 0 :=
    ((hasDerivAt_id' _).exp.mul_const x).fun_div ((((hasDerivAt_id' _).exp.sub_const 1).mul_const x).const_add 1) (by positivity)
  rw [hder.deriv]
  simp
  ring

/-- The interface depth minus its value on the even scale equals L·a·b·(rr − 1)/((rr·a + b)(a + b)). -/
theorem interface_depth_sub_even_scale_depth (rr a b L : ℝ) (hrr : 0 < rr) (ha : 0 < a) (hb : 0 < b) (hL : 0 < L) :
    L * rr * a / (rr * a + b) - L * a / (a + b) = L * a * b * (rr - 1) / ((rr * a + b) * (a + b)) := by
  field_simp
  ring

/-- At fixed times a and b, the rate ratio rr times the derivative of the film fraction rr·a/(rr·a + b) with respect to rr equals the film fraction times one minus the film fraction. -/
theorem rate_ratio_mul_deriv_film_fraction (rr a b : ℝ) (hrr : 0 < rr) (ha : 0 < a) (hb : 0 < b) :
    rr * deriv (fun rr ↦ rr * a / (rr * a + b)) rr = rr * a / (rr * a + b) * (1 - rr * a / (rr * a + b)) := by
  have hder : HasDerivAt (fun rr ↦ rr * a / (rr * a + b)) _ rr :=
    ((hasDerivAt_id' _).mul_const a).fun_div (((hasDerivAt_id' _).mul_const a).add_const b) (by positivity)
  rw [hder.deriv]
  field_simp

/-- At fixed total time P, crater depth L and rate ratio rr, the derivative of the interface depth with respect to the time a in the film is L·rr·P/(rr·a + P − a)², provided the denominator is nonzero. -/
theorem interface_depth_deriv_film_time_at_fixed_total_time (rr a L P : ℝ) (hrr : 0 < rr) (ha : 0 < a) (hL : 0 < L) (hP : 0 < P)
    (hne : rr * a + P - a ≠ 0) (hne1 : (rr * a + P - a) ^ 2 ≠ 0) :
    deriv (fun a ↦ L * rr * a / (rr * a + P - a)) a = L * rr * P / (rr * a + P - a) ^ 2 := by
  have hder : HasDerivAt (fun a ↦ L * rr * a / (rr * a + P - a)) _ a :=
    ((hasDerivAt_id' _).const_mul (L * rr)).fun_div ((((hasDerivAt_id' _).const_mul rr).add_const P).fun_sub (hasDerivAt_id' _)) hne
  rw [hder.deriv]
  ring

end InterfaceDepthInASputterCrater
